import Mathlib

/-!
# Ion–neutral synergy in the etching of silicon by F atoms and SFₖ⁺ ions

A silicon surface receives F atoms with flux fn and SFₖ⁺ ions with flux fi. F atoms stick with probability sp on vacant sites and are reflected from occupied ones. Si and adsorbed F leave through ion impact alone, and the F bound in the ions is not counted. An ion removes on average y Si atoms from a fully fluorinated surface, and y times the coverage otherwise. Each removed Si atom takes x adsorbed F atoms with it on average. The parameters do not depend on the fluxes.

n is the number of Si atoms per volume, and sg the number of sites per area. thS is the steady coverage (occupied fraction of sites), and RS the steady etch rate (depth per time). qS is the coverage at time t after the ions are switched on at a fully covered surface, and tauS is its time constant.
-/

open Real

namespace IonNeutralSynergyInTheEtching

/-- At the coverage thS, the uptake of F atoms on vacant sites equals the loss of adsorbed F through ion impact. -/
theorem steady_coverage_balances_fluorine_uptake_and_loss (fi fn y x sp thS : ℝ) (hfi : 0 < fi) (hfn : 0 < fn) (hy : 0 < y) (hx : 0 < x)
    (hsp : 0 < sp) (ethS : thS = 1 / (1 + x * y * fi / (sp * fn))) :
    sp * fn * (1 - thS) = x * y * fi * thS := by
  subst ethS
  field_simp
  ring

/-- The reciprocal of the steady etch rate is the sum of the reciprocals of the ion-limited rate y·fi/n and the neutral-limited rate sp·fn/(x·n). -/
theorem reciprocal_etch_rate_eq_sum_of_reciprocal_limiting_rates (fi fn y x sp n thS RS : ℝ) (hfi : 0 < fi) (hfn : 0 < fn) (hy : 0 < y) (hx : 0 < x)
    (hsp : 0 < sp) (hn : 0 < n) (ethS : thS = 1 / (1 + x * y * fi / (sp * fn)))
    (eRS : RS = y * fi * thS / n) :
    1 / RS = n / (y * fi) + x * n / (sp * fn) := by
  subst eRS ethS
  field_simp

/-- The relative change of the steady etch rate per relative change of the ion flux, at fixed F flux, equals the steady coverage. -/
theorem ion_flux_exponent_of_etch_rate_eq_coverage (fi fn y x sp n thS RS : ℝ) (hfi : 0 < fi) (hfn : 0 < fn) (hy : 0 < y) (hx : 0 < x)
    (hsp : 0 < sp) (hn : 0 < n) (ethS : thS = 1 / (1 + x * y * fi / (sp * fn)))
    (eRS : RS = y * fi * thS / n) :
    fi * deriv (fun fi ↦ y * fi * (1 / (1 + x * y * fi / (sp * fn))) / n) fi / RS = thS := by
  subst eRS ethS
  have hder : HasDerivAt (fun fi ↦ y * fi * (1 / (1 + x * y * fi / (sp * fn))) / n) _ fi :=
    (((hasDerivAt_id' _).const_mul y).fun_mul ((hasDerivAt_const _ 1).fun_div ((((hasDerivAt_id' _).const_mul (x * y)).div_const (sp * fn)).const_add 1) (by positivity))).div_const n
  rw [hder.deriv]
  field_simp
  ring

/-- The relative change of the steady etch rate per relative change of the F flux, at fixed ion flux, equals the vacant fraction of the sites. -/
theorem fluorine_flux_exponent_of_etch_rate_eq_vacant_fraction (fi fn y x sp n thS RS : ℝ) (hfi : 0 < fi) (hfn : 0 < fn) (hy : 0 < y) (hx : 0 < x)
    (hsp : 0 < sp) (hn : 0 < n) (ethS : thS = 1 / (1 + x * y * fi / (sp * fn)))
    (eRS : RS = y * fi * thS / n) :
    fn * deriv (fun fn ↦ y * fi * (1 / (1 + x * y * fi / (sp * fn))) / n) fn / RS = 1 - thS := by
  subst eRS ethS
  have hder : HasDerivAt (fun fn ↦ y * fi * (1 / (1 + x * y * fi / (sp * fn))) / n) _ fn :=
    (((hasDerivAt_const _ 1).fun_div (((hasDerivAt_const _ (x * y * fi)).fun_div ((hasDerivAt_id' _).const_mul sp) (by positivity)).const_add 1) (by positivity)).const_mul (y * fi)).div_const n
  rw [hder.deriv]
  field_simp
  ring

/-- The coverage that relaxes exponentially to thS with time constant tauS satisfies the site balance: the number of adsorbed F atoms per area changes at the rate of uptake minus loss. -/
theorem exponential_coverage_satisfies_site_balance (fi fn y x sp sg t tauS thS qS : ℝ) (hfi : 0 < fi) (hfn : 0 < fn) (hy : 0 < y)
    (hx : 0 < x) (hsp : 0 < sp) (hsg : 0 < sg) (ht : 0 < t)
    (etauS : tauS = sg / (sp * fn + x * y * fi))
    (ethS : thS = 1 / (1 + x * y * fi / (sp * fn)))
    (eqS : qS = thS + (1 - thS) * exp ((-t) / tauS)) :
    sg * deriv (fun t ↦ 1 / (1 + x * y * fi / (sp * fn)) + (1 - 1 / (1 + x * y * fi / (sp * fn))) * exp ((-t) / (sg / (sp * fn + x * y * fi)))) t = sp * fn * (1 - qS) - x * y * fi * qS := by
  subst eqS ethS etauS
  have hder : HasDerivAt (fun t ↦ 1 / (1 + x * y * fi / (sp * fn)) + (1 - 1 / (1 + x * y * fi / (sp * fn))) * exp ((-t) / (sg / (sp * fn + x * y * fi)))) _ t :=
    (((hasDerivAt_id' _).fun_neg.div_const (sg / (sp * fn + x * y * fi))).exp.const_mul (1 - 1 / (1 + x * y * fi / (sp * fn)))).const_add (1 / (1 + x * y * fi / (sp * fn)))
  rw [hder.deriv]
  field_simp
  ring

end IonNeutralSynergyInTheEtching
